import Mathlib

/-!
# The Orbach process: one-phonon decay rate and relaxation through an intermediate level

States a and b, whose splitting is neglected, exchange population through a higher level c by one-phonon transitions. The thermal phonons have three branches of speed vs in a volume Vol of mass density rh. Here w is the transition's angular frequency, hb the reduced Planck constant, and Vm the magnitude of the coupling to c per unit strain. The spontaneous decay rates from c to a and b are ba and bb, n is the phonon occupation at w, and Npa, Npb are the populations of a, b. With Nc the population of c, the net flow from a to c is Ja = ba·(n·Npa − (n+1)·Nc), likewise Jb. The rate equations have nonzero decay rates (ba+bb)(2n+1 ± Q)/2, where Q² = (n+1)² + η²n(3n+2) and η = (ba−bb)/(ba+bb).
-/

open Real

namespace TheOrbachProcessOnePhononDecay

/-- The golden-rule product of 2π·Vm²/hb², the squared zero-point strain per mode and the mode density (the derivative of the three-branch mode count with respect to w) equals 3·Vm²·w³/(2π·hb·rh·vs⁵). -/
theorem golden_rule_spontaneous_decay_rate (w vs rh Vol Vm hb : ℝ) (hw : 0 < w) (hvs : 0 < vs) (hrh : 0 < rh) (hVol : 0 < Vol)
    (hVm : 0 < Vm) (hhb : 0 < hb) :
    2 * π / hb ^ 2 * Vm ^ 2 * (hb * w / (2 * rh * Vol * vs ^ 2)) * deriv (fun w ↦ 3 * Vol * (4 * π / 3) * (w / vs) ^ 3 / (2 * π) ^ 3) w = 3 * Vm ^ 2 * w ^ 3 / (2 * π * hb * rh * vs ^ 5) := by
  have hder : HasDerivAt (fun w ↦ 3 * Vol * (4 * π / 3) * (w / vs) ^ 3 / (2 * π) ^ 3) _ w :=
    ((((hasDerivAt_id' _).div_const vs).fun_pow 3).const_mul (3 * Vol * (4 * π / 3))).div_const ((2 * π) ^ 3)
  rw [hder.deriv]
  grind

/-- When level c has the population Nc = n(ba·Npa + bb·Npb)/((ba+bb)(n+1)), the net flows into it from a and b sum to zero: Ja + Jb = 0. -/
theorem net_flows_cancel_at_steady_intermediate_population (ba bb n Npa Npb : ℝ) (hba : 0 < ba) (hbb : 0 < bb) (hn : 0 < n) (hNpa : 0 < Npa)
    (hNpb : 0 < Npb) :
    ba * (n * Npa - (n + 1) * (n * (ba * Npa + bb * Npb) / ((ba + bb) * (n + 1)))) + bb * (n * Npb - (n + 1) * (n * (ba * Npa + bb * Npb) / ((ba + bb) * (n + 1)))) = 0 := by
  field_simp
  ring

/-- At the steady population Nc = n(ba·Npa + bb·Npb)/((ba+bb)(n+1)), the flow difference Ja − Jb equals the Orbach rate 2·ba·bb·n/(ba+bb) times the population difference Npa − Npb. -/
theorem flow_difference_eq_orbach_rate_mul_population_difference (ba bb n Npa Npb : ℝ) (hba : 0 < ba) (hbb : 0 < bb) (hn : 0 < n) (hNpa : 0 < Npa)
    (hNpb : 0 < Npb) :
    ba * (n * Npa - (n + 1) * (n * (ba * Npa + bb * Npb) / ((ba + bb) * (n + 1)))) - bb * (n * Npb - (n + 1) * (n * (ba * Npa + bb * Npb) / ((ba + bb) * (n + 1)))) = 2 * ba * bb * n / (ba + bb) * (Npa - Npb) := by
  field_simp
  ring

/-- The expression Q² = (n+1)² + η²n(3n+2), taken at maximal asymmetry η² = 1 of the two spontaneous decay rates, equals (2n+1)². -/
theorem q_squared_at_maximal_asymmetry (n : ℝ) (hn : 0 < n) :
    (n + 1) ^ 2 + n * (3 * n + 2) = (2 * n + 1) ^ 2 := by
  ring

end TheOrbachProcessOnePhononDecay
